import Mathlib

/-!
# Silberstein polarisability of a pair of point dipoles

A diatomic is modelled as two neutral sites a distance R apart in a static, uniform field, in Hartree atomic units. The sites have no permanent moments and exchange no charge. Each carries an induced point dipole proportional to the applied field plus the field of the other dipole. The constants of proportionality, a > 0 and b > 0, are the isotropic site polarisabilities, independent of R.

With x = 1/R³, the dipole coupling t is 2x along the axis and −x across it. The self-consistent dipoles give the pair polarisability (a + b + 2abt)/(1 − abt²), which is taken as given here. Its values for these two couplings are the Silberstein components α∥ and α⊥, and anisX is the anisotropy α∥ − α⊥. The theorems are algebraic rearrangements of these expressions.
-/

open Real

namespace SilbersteinPolarisabilityOfAPairOf

/-- Where the denominators are nonzero, the anisotropy α∥ − α⊥ of the pair equals 3abx[2 + (a + b)x − 4abx²]/[(1 − 4abx²)(1 − abx²)], with x = 1/R³. -/
theorem anisotropy_over_common_denominator (a b x anisX : ℝ) (ha : 0 < a) (hb : 0 < b) (hx : 0 < x)
    (hne : 1 - a * b * (2 * x) ^ 2 ≠ 0) (hne1 : 1 - a * b * (-x) ^ 2 ≠ 0)
    (hne2 : (1 - 4 * a * b * x ^ 2) * (1 - a * b * x ^ 2) ≠ 0)
    (eanisX : anisX = (a + b + 2 * a * b * (2 * x)) / (1 - a * b * (2 * x) ^ 2) - (a + b + 2 * a * b * (-x)) / (1 - a * b * (-x) ^ 2)) :
    anisX = 3 * a * b * x * (2 + (a + b) * x - 4 * a * b * x ^ 2) / ((1 - 4 * a * b * x ^ 2) * (1 - a * b * x ^ 2)) := by
  subst eanisX
  grind

/-- For two sites of equal polarisability a, the axial component α∥ = (2a + 4a²/R³)/(1 − 4a²/R⁶) reduces to 2a/(1 − 2a/R³), provided both denominators are nonzero. -/
theorem axial_polarisability_of_equal_sites (a R : ℝ) (ha : 0 < a) (hR : 0 < R) (hne : 1 - 4 * a * a / R ^ 6 ≠ 0)
    (hne1 : 1 - 2 * a / R ^ 3 ≠ 0) :
    (a + a + 4 * a * a / R ^ 3) / (1 - 4 * a * a / R ^ 6) = 2 * a / (1 - 2 * a / R ^ 3) := by
  grind

end SilbersteinPolarisabilityOfAPairOf
